import Mathlib

/-!
# Interface dipole steps in oxide multilayers: the double layer and a cubic step law

Planar oxide layers, linear dielectrics without fixed or mobile charge, lie between a substrate and a gate. Each interface carries a neutral double layer with a bias-independent step D(A,B), the potential just above minus that just below, for oxide A beneath oxide B. The dipole shift of the flat-band voltage is the sum of these steps.

A double layer consists of sheets with charge per area −sg at height 0 and +sg at height dd, in a medium of permittivity ed. Its potential at height z is −sg·|z − dd|/(2·ed) + sg·|z|/(2·ed). The symbol y is a distance above the upper sheet or below the lower sheet.

The model step law D(A,B) = kk·(gb − ga)³ serves to compare a sandwich with a longer stack. Here kk is a voltage, and ga, gb, gx are numbers assigned to oxides A, B, X. Stacks are listed from the substrate upward.
-/

open Real

namespace InterfaceDipoleStepsInOxideMultilayers

/-- For positive y, sg, dd and ed, the potential a distance y above the positive sheet exceeds the potential a distance y below the negative sheet by sg·dd/ed, independently of y. -/
theorem double_layer_potential_step (y sg dd ed : ℝ) (hy : 0 < y) (hsg : 0 < sg) (hdd : 0 < dd) (hed : 0 < ed) :
    (-sg) * |dd + y - dd| / (2 * ed) + sg * |dd + y| / (2 * ed) - ((-sg) * |(-y) - dd| / (2 * ed) + sg * |-y| / (2 * ed)) = sg * dd / ed := by
  grind

/-- Under the cubic step law, the two interface steps of the sandwich A/B/A sum to zero. -/
theorem cubic_steps_cancel_in_sandwich (ga gb kk : ℝ) :
    kk * (gb - ga) ^ 3 + kk * (ga - gb) ^ 3 = 0 := by
  ring

/-- Under the cubic step law, the three interface steps of the stack A/B/X/A sum to 3·kk·(gb − ga)·(gx − gb)·(ga − gx). -/
theorem cubic_step_sum_in_four_layer_stack (ga gb gx kk : ℝ) :
    kk * (gb - ga) ^ 3 + kk * (gx - gb) ^ 3 + kk * (ga - gx) ^ 3 = 3 * kk * (gb - ga) * (gx - gb) * (ga - gx) := by
  ring

end InterfaceDipoleStepsInOxideMultilayers
